import Mathlib

/-!
# Lower radial functions of a two-function Dirac basis for Li⁺

A model of Li⁺, in Hartree atomic units, expands the upper (large) component of the Dirac spinor in two s functions with the assumed radial parts

f₁(r) = (2/√3) z^(5/2) r e^(−zr),
f₂(r) = 2 z^(3/2) (2 − zr) e^(−zr).

Here r > 0 is the distance from the nucleus and z > 0 is the exponent of the basis functions; the half-integer powers of z appear as (√z)⁵ and (√z)³. It is taken as given that these functions are orthonormal with weight r² dr and that the squared momentum p² is diagonal among them, with elements k₁² and k₂², where k₁ = z/√3 and k₂ = √3·z. The basis for the lower (small) component results from applying σ·p/kⱼ to the upper basis spinors, σ being the Pauli matrices. Up to a common phase, its radial parts are sⱼ = (dfⱼ/dr)/kⱼ.
-/

open Real

namespace LowerRadialFunctionsOfATwo

/-- The derivative of f₁ with respect to r, divided by k₁ = z/√3, is the lower radial function s₁ = 2 z^(3/2) (1 − zr) e^(−zr). -/
theorem first_lower_radial_function (r z : ℝ) (hr : 0 < r) (hz : 0 < z) :
    deriv (fun r ↦ 2 / √3 * (√z) ^ 5 * r * exp ((-z) * r)) r / (z / √3) = 2 * (√z) ^ 3 * (1 - z * r) * exp ((-z) * r) := by
  have hder : HasDerivAt (fun r ↦ 2 / √3 * (√z) ^ 5 * r * exp ((-z) * r)) _ r :=
    ((hasDerivAt_id' _).const_mul (2 / √3 * (√z) ^ 5)).fun_mul ((hasDerivAt_id' _).const_mul (-z)).exp
  rw [hder.deriv]
  field_simp
  rw [Real.sq_sqrt (by positivity)]
  ring

/-- The derivative of f₂ with respect to r, divided by k₂ = √3·z, is the lower radial function s₂ = (2/√3) z^(3/2) (zr − 3) e^(−zr). -/
theorem second_lower_radial_function (r z : ℝ) (hr : 0 < r) (hz : 0 < z) :
    deriv (fun r ↦ 2 * (√z) ^ 3 * (2 - z * r) * exp ((-z) * r)) r / (√3 * z) = 2 / √3 * (√z) ^ 3 * (z * r - 3) * exp ((-z) * r) := by
  have hder : HasDerivAt (fun r ↦ 2 * (√z) ^ 3 * (2 - z * r) * exp ((-z) * r)) _ r :=
    ((((hasDerivAt_id' _).const_mul z).const_sub 2).const_mul (2 * (√z) ^ 3)).fun_mul ((hasDerivAt_id' _).const_mul (-z)).exp
  rw [hder.deriv]
  field_simp
  ring

end LowerRadialFunctionsOfATwo
